import Mathlib

/-!
# Control-gate depletion in a floating-gate cell

A floating-gate cell has an n-type semiconductor control gate that is depleted at its surface. The floating gate is neutral, and all electrodes other than the control gate are grounded. Cp is the capacitance between control gate and floating gate, and Cr is the capacitance between the floating gate and all other electrodes together. The coupling ratio is a = Cp/(Cp + Cr).

Vx is the control-gate bias counted from flat band. Vs = qεNA²/C² is a voltage scale, with elementary charge q, permittivity ε, active donor density N and area A of the control gate, and C = Cp·Cr/(Cp + Cr). The voltage p is a constant subtracted from the bias to account for electrons in the space-charge layer. The floating-gate potential, counted from its value at flat band, is then taken as a·Vs·(√(1 + 2(Vx − p)/Vs) − 1).
-/

open Real

namespace ControlGateDepletionInAFloating

/-- The capacitance between control gate and floating gate, multiplied by one minus the coupling ratio, equals the series capacitance of Cp and Cr. -/
theorem coupling_capacitance_mul_one_sub_ratio_eq_series (Cp Cr : ℝ) (hCp : 0 < Cp) (hCr : 0 < Cr) :
    Cp * (1 - Cp / (Cp + Cr)) = Cp * Cr / (Cp + Cr) := by
  field_simp
  ring

/-- The derivative of the floating-gate potential with respect to the correction voltage p, taken at p = 0, is −a/√(1 + 2Vx/Vs). -/
theorem deriv_floating_gate_potential_at_zero_correction (Vx Vs a : ℝ) (hVx : 0 < Vx) (hVs : 0 < Vs) (ha : 0 < a) :
    deriv (fun p ↦ a * Vs * (√(1 + 2 * (Vx - p) / Vs) - 1)) 0 = (-a) / √(1 + 2 * Vx / Vs) := by
  have hder : HasDerivAt (fun p ↦ a * Vs * (√(1 + 2 * (Vx - p) / Vs) - 1)) _ 0 :=
    (((((((hasDerivAt_id' _).const_sub Vx).const_mul 2).div_const Vs).const_add 1).sqrt (by positivity)).sub_const 1).const_mul (a * Vs)
  rw [hder.deriv]
  grind

end ControlGateDepletionInAFloating
